import Mathlib

/-!
# Slater 2s and 2p orbitals: the exchange integral G¹ and the ⁴S–²D splitting of 2p³

Nonrelativistic electrons occupy Slater orbitals with radial functions P(r) ∝ r²exp(−ar), in atomic units. The 2p exponent is ζ, rho is the 2s exponent divided by ζ, and gsp is the 2s–2p exchange integral G¹ divided by ζ.

The following are premises. For equal exponents, G¹ = 185ζ/768. The product of the 2s and 2p radial functions is λ = [2√rho/(1+rho)]⁵ times the normalised density of exponent μ = (1+rho)ζ/2. Three 2p electrons sharing ζ around a point charge q have energy 3ζ²/2 − 3(q−Qᵢ)ζ/2, with Q₄ = 21/32 for ⁴S and Q₂ = 447/640 for ²D. For q > Qᵢ, the minimum is Eᵢ = −(3/8)(q−Qᵢ)² at ζᵢ = (q−Qᵢ)/2. Two parallel-spin 2p electrons have energy ζ² − qζ + 21ζ/64.

The symbol ratio stands for (E₂−E₄)/|E₄|, the relative splitting when q > Q₂.
-/

open Real

namespace SlaterSAndPOrbitalsThe

/-- For any positive exponent ratio rho, the expression 185λ²μ/(768ζ) for G¹/ζ equals (370/3)·rho⁵/(1 + rho)⁹. -/
theorem exchange_integral_closed_form_in_exponent_ratio (rho gsp : ℝ) (hrho : 0 < rho) (egsp : gsp = 370 / 3 * rho ^ 5 / (1 + rho) ^ 9) :
    185 / 768 * (2 * √rho / (1 + rho)) ^ 10 * (1 + rho) / 2 = gsp := by
  subst egsp
  grind

/-- The difference E₂ − E₄ = (3/8)[(q − Q₄)² − (q − Q₂)²] between the expressions for the separately optimised ²D and ⁴S energies equals (81/2560)(q − 867/1280). -/
theorem optimised_term_splitting_linear_in_charge (q : ℝ) (hq : 0 < q) :
    3 / 8 * ((q - 21 / 32) ^ 2 - (q - 447 / 640) ^ 2) = 81 / 2560 * (q - 867 / 1280) := by
  ring

/-- The common-orbital ⁴S–²D splitting 81ζ/1280, taken at ζ₄ = (q − 21/32)/2 and lowered by the charge-independent amount (3/2)(27/1280)², equals the expression (81/2560)(q − 867/1280) for the optimised splitting. -/
theorem optimised_splitting_eq_common_orbital_splitting_sub_constant (q : ℝ) (hq : 0 < q) :
    81 / 1280 * (q - 21 / 32) / 2 - 3 / 2 * (27 / 1280) ^ 2 = 81 / 2560 * (q - 867 / 1280) := by
  ring

/-- For positive q ≠ Q₄, the splitting expression (81/2560)(q − 867/1280) divided by |E₄| = (3/8)(q − Q₄)² equals 1 − [(q − Q₂)/(q − Q₄)]². -/
theorem relative_splitting_eq_one_sub_square (q ratio : ℝ) (hq : 0 < q) (hne : 3 / 8 * (q - 21 / 32) ^ 2 ≠ 0) (hne1 : q - 21 / 32 ≠ 0)
    (eratio : ratio = 81 / 2560 * (q - 867 / 1280) / (3 / 8 * (q - 21 / 32) ^ 2)) :
    ratio = 1 - ((q - 447 / 640) / (q - 21 / 32)) ^ 2 := by
  subst eratio
  grind

/-- At ζ = (q − 21/64)/2, the energy expression ζ² − qζ + 21ζ/64 for two 2p electrons with parallel spins takes the value −(q − 21/64)²/4. -/
theorem two_parallel_spin_2p_energy_value (q : ℝ) (hq : 0 < q) :
    ((q - 21 / 64) / 2) ^ 2 - q * ((q - 21 / 64) / 2) + 21 * ((q - 21 / 64) / 2) / 64 = (-(q - 21 / 64) ^ 2) / 4 := by
  ring

end SlaterSAndPOrbitalsThe
